import Mathlib

/-!
# Linearised phase dynamics of coupled spin Hall oscillators with injection

Identical spin Hall oscillators have phases φᵢ, measured in the frame rotating at half the injection frequency, obeying dφᵢ/dt = −k Σⱼ Jᵢⱼ sin(φᵢ − φⱼ) − q sin 2φᵢ. Here k > 0 is the coupling rate, q > 0 the injection rate, and the couplings Jᵢⱼ are symmetric; positive Jᵢⱼ favours equal phases. In a binary state every phase is 0 or π.

The first two theorems concern oscillator 1, coupled to oscillators 2 and 3 by j12 = J₁₂ > 0 and j13 = J₁₃ > 0, at the binary state (φ₁, φ₂, φ₃) = (0, π, 0). The differentiation variables are a = φ₁ and b = φ₂. The third theorem concerns just two oscillators with antiferromagnetic coupling J₁₂ = −1 and phases φ₁ = w, φ₂ = −w, where w > 0.
-/

open Real

namespace LinearisedPhaseDynamicsOfCoupledSpin

/-- At the binary state (0, π, 0), the derivative of the phase velocity of oscillator 1 with respect to its own phase is −k(−j12 + j13) − 2q. -/
theorem phase_velocity_deriv_own_phase (k q j12 j13 : ℝ) (hk : 0 < k) (hq : 0 < q) (hj12 : 0 < j12) (hj13 : 0 < j13) :
    deriv (fun a ↦ (-k) * (j12 * sin (a - π) + j13 * sin (a - 0)) - q * sin (2 * a)) 0 = (-k) * ((-j12) + j13) - 2 * q := by
  have hder : HasDerivAt (fun a ↦ (-k) * (j12 * sin (a - π) + j13 * sin (a - 0)) - q * sin (2 * a)) _ 0 :=
    (((((hasDerivAt_id' _).sub_const π).sin.const_mul j12).fun_add (((hasDerivAt_id' _).sub_const 0).sin.const_mul j13)).const_mul (-k)).fun_sub (((hasDerivAt_id' _).const_mul 2).sin.const_mul q)
  rw [hder.deriv]
  simp
  ring

/-- At the binary state (0, π, 0), the derivative of the phase velocity of oscillator 1 with respect to the phase of oscillator 2 is −k·j12. -/
theorem phase_velocity_deriv_antiphase_neighbour (k q j12 j13 : ℝ) (hk : 0 < k) (hq : 0 < q) (hj12 : 0 < j12) (hj13 : 0 < j13) :
    deriv (fun b ↦ (-k) * (j12 * sin (0 - b) + j13 * sin (0 - 0)) - q * sin (2 * 0)) π = (-k) * j12 := by
  have hder : HasDerivAt (fun b ↦ (-k) * (j12 * sin (0 - b) + j13 * sin (0 - 0)) - q * sin (2 * 0)) _ π :=
    (((((hasDerivAt_id' _).const_sub 0).sin.const_mul j12).add_const (j13 * sin (0 - 0))).const_mul (-k)).sub_const (q * sin (2 * 0))
  rw [hder.deriv]
  norm_num

/-- For two oscillators with J₁₂ = −1 at phases w and −w, the phase velocity of oscillator 1 is exactly (k − q) sin 2w. -/
theorem phase_velocity_antisymmetric_pair (k q w : ℝ) (hk : 0 < k) (hq : 0 < q) (hw : 0 < w) :
    k * sin (w - (-w)) - q * sin (2 * w) = (k - q) * sin (2 * w) := by
  ring

end LinearisedPhaseDynamicsOfCoupledSpin
